import Mathlib

/-!
# Bow of a substrate with stressed films on both faces

An isotropic, linearly elastic substrate (thickness t0, biaxial modulus M0) carries uniform, bonded, stressed films. The coordinates xx, yy lie in its midplane; zz points toward the front. With stretch es and curvature kap, the displacements are ux = (es − kap·zz)·xx, uy = (es − kap·zz)·yy and uz = kap·(xx² + yy²)/2 + g(zz); g drops out at fixed zz. L0 is the length of a line along xx.

The front and back films have biaxial moduli Mf0 and Mb0; tf0 is the front film's thickness. Taken as a premise, flatness with a free edge requires the back-to-front ratio of the films' stress-thickness products to equal

[ks·df + kb·(df + db)]/[ks·db + kf·(df + db)].

Here ks, kf, kb are modulus times thickness for substrate, front film and back film, and df, db are the distances from the midplane to the films' centres.
-/

open Real

namespace BowOfASubstrateWithStressed

/-- The derivative of ux with respect to zz is minus the derivative of uz with respect to xx, so this shear strain vanishes. -/
theorem xz_shear_strain_vanishes (es kap xx yy zz : ℝ) :
    deriv (fun zz ↦ (es - kap * zz) * xx) zz = -deriv (fun xx ↦ kap * (xx ^ 2 + yy ^ 2) / 2) xx := by
  have hder1 : HasDerivAt (fun zz ↦ (es - kap * zz) * xx) _ zz :=
    (((hasDerivAt_id' _).const_mul kap).const_sub es).mul_const xx
  have hder2 : HasDerivAt (fun xx ↦ kap * (xx ^ 2 + yy ^ 2) / 2) _ xx :=
    ((((hasDerivAt_id' _).fun_pow 2).add_const (yy ^ 2)).const_mul kap).div_const 2
  rw [hder1.deriv, hder2.deriv]
  ring

/-- On the surface of height kap·(xx² + yy²)/2, the mean height of the ends of a line of length L0 along xx exceeds the height of its middle by kap·L0²/8, wherever the line is centred. -/
theorem bow_eq_curvature_mul_length_sq_div_eight (L0 kap xx yy : ℝ) (hL0 : 0 < L0) :
    (kap * ((xx + L0 / 2) ^ 2 + yy ^ 2) / 2 + kap * ((xx - L0 / 2) ^ 2 + yy ^ 2) / 2) / 2 - kap * (xx ^ 2 + yy ^ 2) / 2 = kap * L0 ^ 2 / 8 := by
  ring

/-- When both films have thickness tf0 and modulus Mf0, the ratio of stress-thickness products required for flatness has equal numerator and denominator and is 1. -/
theorem flatness_ratio_eq_one_for_equal_films (t0 M0 Mf0 tf0 : ℝ) (ht0 : 0 < t0) (hM0 : 0 < M0) (hMf0 : 0 < Mf0) (htf0 : 0 < tf0) :
    (M0 * t0 * ((t0 + tf0) / 2) + Mf0 * tf0 * ((t0 + tf0) / 2 + (t0 + tf0) / 2)) / (M0 * t0 * ((t0 + tf0) / 2) + Mf0 * tf0 * ((t0 + tf0) / 2 + (t0 + tf0) / 2)) = 1 := by
  field_simp

/-- With both film thicknesses set to zero, the expression for the ratio required for flatness equals 1, for any positive film moduli Mf0 and Mb0. -/
theorem flatness_ratio_eq_one_at_zero_film_thickness (t0 M0 Mf0 Mb0 : ℝ) (ht0 : 0 < t0) (hM0 : 0 < M0) (hMf0 : 0 < Mf0) (hMb0 : 0 < Mb0)
    (hne : M0 * t0 * ((t0 + 0) / 2) + Mf0 * 0 * ((t0 + 0) / 2 + (t0 + 0) / 2) ≠ 0) :
    (M0 * t0 * ((t0 + 0) / 2) + Mb0 * 0 * ((t0 + 0) / 2 + (t0 + 0) / 2)) / (M0 * t0 * ((t0 + 0) / 2) + Mf0 * 0 * ((t0 + 0) / 2 + (t0 + 0) / 2)) = 1 := by
  field_simp
  ring

end BowOfASubstrateWithStressed
